import Mathlib

/-!
# DNQ binding in competition with novolac OH pairing: dependence on total OH concentration

A phenolic OH group of a novolac resin is free, paired with another OH, or bound to a diazonaphthoquinone (DNQ) molecule. Each OH takes at most one partner, each DNQ has one acceptor site, and ideal mass action holds. Concentrations are number densities.

Hs is the total OH concentration and hs the free OH concentration. The association constants are k2 = [pairs]/hs² and k1 = [bound DNQ]/(hs·[free DNQ]). In the limit of dilute DNQ, the OH bound to DNQ drops out of the balance, leaving Hs = hs + 2·k2·hs². Its nonnegative root is hs = (ss − 1)/(4·k2), where ss = √(1 + 8·k2·Hs). The bound fraction of DNQ is θ = k1·hs/(1 + k1·hs). The theorems take these expressions as given. Derivatives are with respect to Hs at fixed k1 and k2.
-/

open Real

namespace DnqBindingInCompetitionWithNovolac

/-- For positive k1 and k2, the derivative of the bound DNQ fraction θ with respect to the total OH concentration Hs, taken at Hs = 0, equals the binding constant k1. -/
theorem bound_fraction_initial_slope_eq_binding_constant (k1 k2 : ℝ) (hk1 : 0 < k1) (hk2 : 0 < k2)
    (hne : 1 + k1 * ((√(1 + 8 * k2 * 0) - 1) / (4 * k2)) ≠ 0) :
    deriv (fun Hs ↦ k1 * ((√(1 + 8 * k2 * Hs) - 1) / (4 * k2)) / (1 + k1 * ((√(1 + 8 * k2 * Hs) - 1) / (4 * k2)))) 0 = k1 := by
  have hder : HasDerivAt (fun Hs ↦ k1 * ((√(1 + 8 * k2 * Hs) - 1) / (4 * k2)) / (1 + k1 * ((√(1 + 8 * k2 * Hs) - 1) / (4 * k2)))) _ 0 :=
    (((((((hasDerivAt_id' _).const_mul (8 * k2)).const_add 1).sqrt (by positivity)).sub_const 1).div_const (4 * k2)).const_mul k1).fun_div ((((((((hasDerivAt_id' _).const_mul (8 * k2)).const_add 1).sqrt (by positivity)).sub_const 1).div_const (4 * k2)).const_mul k1).const_add 1) (by positivity)
  rw [hder.deriv]
  grind

/-- For positive k2 and Hs, the local exponent of the free OH concentration with respect to the total OH concentration, (Hs/hs)·d(hs)/d(Hs), equals (1 + ss)/(2·ss). -/
theorem free_oh_local_exponent_in_total_oh (k2 Hs ss hs : ℝ) (hk2 : 0 < k2) (hHs : 0 < Hs) (hne : hs ≠ 0)
    (ess : ss = √(1 + 8 * k2 * Hs)) (ehs : hs = (ss - 1) / (4 * k2)) :
    Hs * deriv (fun Hs ↦ (√(1 + 8 * k2 * Hs) - 1) / (4 * k2)) Hs / hs = (1 + ss) / (2 * ss) := by
  subst ehs ess
  have hder : HasDerivAt (fun Hs ↦ (√(1 + 8 * k2 * Hs) - 1) / (4 * k2)) _ Hs :=
    (((((hasDerivAt_id' _).const_mul (8 * k2)).const_add 1).sqrt (by positivity)).sub_const 1).div_const (4 * k2)
  rw [hder.deriv]
  grind

end DnqBindingInCompetitionWithNovolac
